import Mathlib

/-!
# Electron loop and gauge dependence of the electron propagator on a two-site ring

Euclidean lattice QED with Wilson electrons is considered on a two-site ring with link variables A₁, A₂ and flux Φ = A₁ + A₂. The bare charge is ee, the gauge parameter xi, and ka = 1/(1 + m) for bare mass m. The lattice momentum is kk = 2.

The transverse one-loop polarisation PiT is the second derivative of −ln(electron determinant) with respect to Φ/2 at zero field. Its contributions are bubT (bubble, two one-photon vertices) and con (contact term, one two-photon vertex). P1 is the one-loop polarisation function.

With weight exp(−Φ²/2), gs = exp(−ee²/2) is the average of cos(ee·Φ), and Ns = 1 + ka⁴ + 2ka²·gs that of the determinant. Gs is the electron propagator ⟨u₁ū₂⟩ of spinor component u between the sites; B is the auxiliary gauge-fixing field. The closed forms of these quantities are taken as premises.
-/

open Real

namespace ElectronLoopAndGaugeDependenceOf

/-- The transverse bubble and the contact term add up to the transverse one-loop polarisation 8·ee²·ka²/(1 + ka²)². -/
theorem bubble_add_contact_eq_transverse_polarisation (ee ka PiT bubT con : ℝ) (hee : 0 < ee) (hka : 0 < ka)
    (ePiT : PiT = 8 * ee ^ 2 * ka ^ 2 / (1 + ka ^ 2) ^ 2)
    (ebubT : bubT = 4 * ee ^ 2 * ka ^ 2 * (1 - ka ^ 2) / (1 + ka ^ 2) ^ 2)
    (econ : con = 4 * ee ^ 2 * ka ^ 2 / (1 + ka ^ 2)) :
    bubT + con = PiT := by
  subst econ ebubT ePiT
  field_simp
  ring

/-- The transverse one-loop polarisation divided by the squared lattice momentum kk² = 4 is the one-loop polarisation function 2·ee²·ka²/(1 + ka²)². -/
theorem transverse_polarisation_div_momentum_sq_eq_polarisation_function (ee ka P1 PiT kk : ℝ) (hee : 0 < ee) (hka : 0 < ka)
    (eP1 : P1 = 2 * ee ^ 2 * ka ^ 2 / (1 + ka ^ 2) ^ 2)
    (ePiT : PiT = 8 * ee ^ 2 * ka ^ 2 / (1 + ka ^ 2) ^ 2) (ekk : kk = 2) :
    PiT / kk ^ 2 = P1 := by
  subst ekk ePiT eP1
  ring

/-- At fixed ee and ka, the derivative of the electron propagator Gs with respect to the gauge parameter xi equals the product that appears in the BRST identity: −ee·kk/2 times 1/kk² (the value of the ghost propagator) times ee·Gs/kk (the value of ⟨B u₁ū₂⟩). -/
theorem electron_propagator_gauge_derivative_eq_brst_product (ee ka xi gs Ns Gs kk : ℝ) (hee : 0 < ee) (hka : 0 < ka) (hxi : 0 < xi)
    (egs : gs = exp ((-ee ^ 2) / 2)) (eNs : Ns = 1 + ka ^ 4 + 2 * ka ^ 2 * gs)
    (eGs : Gs = ka * (1 + ka ^ 2) * exp ((-ee ^ 2) / 8) * exp ((-ee ^ 2) * xi / 8) / Ns)
    (ekk : kk = 2) :
    deriv (fun xi ↦ ka * (1 + ka ^ 2) * exp ((-ee ^ 2) / 8) * exp ((-ee ^ 2) * xi / 8) / (1 + ka ^ 4 + 2 * ka ^ 2 * exp ((-ee ^ 2) / 2))) xi = (-(ee * kk / 2)) * (1 / kk ^ 2) * (ee / kk) * Gs := by
  subst ekk eGs eNs egs
  have hder : HasDerivAt (fun xi ↦ ka * (1 + ka ^ 2) * exp ((-ee ^ 2) / 8) * exp ((-ee ^ 2) * xi / 8) / (1 + ka ^ 4 + 2 * ka ^ 2 * exp ((-ee ^ 2) / 2))) _ xi :=
    ((((hasDerivAt_id' _).const_mul (-ee ^ 2)).div_const 8).exp.const_mul (ka * (1 + ka ^ 2) * exp ((-ee ^ 2) / 8))).div_const (1 + ka ^ 4 + 2 * ka ^ 2 * exp ((-ee ^ 2) / 2))
  rw [hder.deriv]
  ring

/-- At fixed ee and ka, the derivative of the electron propagator Gs with respect to the gauge parameter xi is −ee²·Gs/8. -/
theorem electron_propagator_gauge_derivative_proportional_to_itself (ee ka xi gs Ns Gs : ℝ) (hee : 0 < ee) (hka : 0 < ka) (hxi : 0 < xi)
    (egs : gs = exp ((-ee ^ 2) / 2)) (eNs : Ns = 1 + ka ^ 4 + 2 * ka ^ 2 * gs)
    (eGs : Gs = ka * (1 + ka ^ 2) * exp ((-ee ^ 2) / 8) * exp ((-ee ^ 2) * xi / 8) / Ns) :
    deriv (fun xi ↦ ka * (1 + ka ^ 2) * exp ((-ee ^ 2) / 8) * exp ((-ee ^ 2) * xi / 8) / (1 + ka ^ 4 + 2 * ka ^ 2 * exp ((-ee ^ 2) / 2))) xi = (-ee ^ 2) * Gs / 8 := by
  subst eGs eNs egs
  have hder : HasDerivAt (fun xi ↦ ka * (1 + ka ^ 2) * exp ((-ee ^ 2) / 8) * exp ((-ee ^ 2) * xi / 8) / (1 + ka ^ 4 + 2 * ka ^ 2 * exp ((-ee ^ 2) / 2))) _ xi :=
    ((((hasDerivAt_id' _).const_mul (-ee ^ 2)).div_const 8).exp.const_mul (ka * (1 + ka ^ 2) * exp ((-ee ^ 2) / 8))).div_const (1 + ka ^ 4 + 2 * ka ^ 2 * exp ((-ee ^ 2) / 2))
  rw [hder.deriv]
  ring

end ElectronLoopAndGaugeDependenceOf
